import Mathlib

/-!
# First law along a stepped path and relaxation of a charge trap

A system with finitely many states exchanges heat with one bath while a control parameter λ changes in sudden steps separated by holds. Work is the energy the system gains in steps, at fixed state; heat is the energy given to the bath during holds, at fixed λ.

The first theorem takes three steps, through λ = la, lb, lc, ld, and the special energies zλ². Here za, zb, zc are the coefficients z of the states occupied at the first, second and third step.

The second concerns a two-state charge trap during a hold, with capture rate Γf and emission rate Γ(1 − f), so that its occupation probability p obeys dp/dt = Γ(f − p). Here tt is the elapsed time, za the equilibrium occupation f, zb the initial occupation probability, and zc the rate constant Γ.
-/

open Real

namespace FirstLawAlongASteppedPath

/-- For a path with three steps and energies zλ², the work done in the steps minus the heat released in the two holds between them equals the final energy minus the initial energy. -/
theorem first_law_for_three_steps_with_quadratic_energy (za zb zc la lb lc ld : ℝ) :
    za * (lb ^ 2 - la ^ 2) + zb * (lc ^ 2 - lb ^ 2) + zc * (ld ^ 2 - lc ^ 2) - (za - zb) * lb ^ 2 - (zb - zc) * lc ^ 2 = zc * ld ^ 2 - za * la ^ 2 := by
  ring

/-- The occupation probability p(tt) = za + (zb − za) exp(−zc·tt) satisfies the trap's rate equation: its derivative with respect to the time tt is zc·(za − p(tt)). -/
theorem exponential_relaxation_solves_trap_rate_equation (tt za zb zc : ℝ) :
    deriv (fun tt ↦ za + (zb - za) * exp ((-zc) * tt)) tt = zc * (za - (za + (zb - za) * exp ((-zc) * tt))) := by
  have hder : HasDerivAt (fun tt ↦ za + (zb - za) * exp ((-zc) * tt)) _ tt :=
    (((hasDerivAt_id' _).const_mul (-zc)).exp.const_mul (zb - za)).const_add za
  rw [hder.deriv]
  ring

end FirstLawAlongASteppedPath
